import Mathlib

/-!
# Variance of a two-atom estimate of bottom coverage

In a simulation of film deposition into a cylindrical via, two atoms enter through the opening. Each lands on the bottom (a hit) with probability q > 0 or misses it. The number of hits divided by two, which is 1, 1/2 or 0, is the estimate of q, and its variance is the mean squared deviation from q.

The symbol c is the covariance of the two atoms' outcomes, with a hit counted as 1 and a miss as 0. Both atoms hit with probability q² + c, both miss with probability (1 − q)² + c, and each of the two mixed outcomes has probability q(1 − q) − c. For independent atoms c is zero.
-/

open Real

namespace VarianceOfATwoAtomEstimate

/-- For two independent atoms, the variance of the estimated hit probability, summed over the four outcomes, is q(1 − q)/2. -/
theorem variance_two_independent_atoms (q : ℝ) (hq : 0 < q) :
    q ^ 2 * (1 - q) ^ 2 + 2 * q * (1 - q) * (1 / 2 - q) ^ 2 + (1 - q) ^ 2 * q ^ 2 = q * (1 - q) / 2 := by
  ring

/-- For two atoms whose outcomes have covariance c, the variance of the estimated hit probability is (q(1 − q) + c)/2. -/
theorem variance_two_correlated_atoms (q c : ℝ) (hq : 0 < q) :
    (q ^ 2 + c) * (1 - q) ^ 2 + 2 * (q * (1 - q) - c) * (1 / 2 - q) ^ 2 + ((1 - q) ^ 2 + c) * q ^ 2 = (q * (1 - q) + c) / 2 := by
  ring

end VarianceOfATwoAtomEstimate
